import Mathlib

/-!
# Electron attachment at a narrow resonance: dependence on temperature and peak energy

Electrons with a Maxwellian velocity distribution attach to molecules treated as being at rest. The attachment cross section is a narrow peak in the electron energy. In the limit of zero width at fixed area S under the peak, the rate coefficient is

K = √(8/(πm)) · S · Ec · T^(−3/2) · exp(−Ec/T).

Here m is the electron mass, Ec is the mean energy of the peak, and T is the electron temperature in energy units (Boltzmann's constant times the temperature in kelvin). The theorems concern the factors of K that depend on temperature or on peak energy. In the theorem on the temperature factor, the variable x is the electron temperature. In the theorem on the peak energy, x is the peak energy and T is the electron temperature.
-/

open Real

namespace ElectronAttachmentAtANarrowResonance

/-- For a fixed positive peak energy Ec, the temperature-dependent factor of the rate coefficient, x^(−3/2) · exp(−Ec/x), has zero derivative with respect to the temperature x at x = 2Ec/3. -/
theorem temperature_factor_stationary_at_two_thirds_peak_energy (Ec : ℝ) (hEc : 0 < Ec) :
    deriv (fun x ↦ 1 / (√x) ^ 3 * exp ((-Ec) / x)) (2 * Ec / 3) = 0 := by
  have hder : HasDerivAt (fun x ↦ 1 / (√x) ^ 3 * exp ((-Ec) / x)) _ (2 * Ec / 3) :=
    ((hasDerivAt_const _ 1).fun_div (((hasDerivAt_id' _).sqrt (by positivity)).fun_pow 3) (by positivity)).fun_mul ((hasDerivAt_const _ (-Ec)).fun_div (hasDerivAt_id' _) (by positivity)).exp
  rw [hder.deriv]
  grind

/-- At a fixed positive temperature T, the logarithm of the factor x · exp(−x/T) of the rate coefficient has the derivative 1/x − 1/T with respect to the peak energy x, for every positive x. -/
theorem log_derivative_of_peak_energy_factor (x T : ℝ) (hx : 0 < x) (hT : 0 < T) :
    deriv (fun x ↦ log (x * exp ((-x) / T))) x = 1 / x - 1 / T := by
  have hder : HasDerivAt (fun x ↦ log (x * exp ((-x) / T))) _ x :=
    ((hasDerivAt_id' _).fun_mul ((hasDerivAt_id' _).fun_neg.div_const T).exp).log (by positivity)
  rw [hder.deriv]
  field_simp
  ring

end ElectronAttachmentAtANarrowResonance
